import Mathlib

/-!
# Excited-state derivative coupling in the quadratic-response and pseudo-wavefunction routes

Mean-field excitation modes I, J, K have amplitudes a_n and energies ω_n (ħ=1). At nuclear displacement qq the assumed energy is

Σ(ω_n+ω_n′·qq)|a_n|² + ff·qq·(a_K+a_K*) + [(gg·qq+uu·a_K+vv·a_K*)·a_J*·a_I + c.c.],

where * denotes complex conjugation. The energy wk = ω_K and the gap Om = ω_J−ω_I have slopes sk and sl with respect to qq. Further, zz is a real value of a_K, Ap = ff·uu and Bp = ff·vv.

With h(ν) = gg − Ap/(wk−ν) − Bp/(wk+ν), the derivative coupling between I and J is taken as dQs = h(Om)/Om in quadratic response and dPs = h(0)/Om in the pseudo-wavefunction route. A given quadratic-response coupling dd has the residual Om·dd−h(Om). For vv=0 and quantised modes, uu mixes J with the double excitation IK at detuning Dl = wk−Om. Parameters are assumed positive unless set to zero.
-/

open Real

namespace ExcitedStateDerivativeCouplingInThe

/-- At the relaxed amplitude zz = −ff·qq/wk, the derivative of the mode energy wk·zz² with respect to zz is −2·ff·qq, the negative of the slope of the driving term 2·ff·qq·zz. -/
theorem mode_energy_slope_at_relaxed_amplitude (wk ff qq : ℝ) (hwk : 0 < wk) (hff : 0 < ff) (hqq : 0 < qq) :
    deriv (fun zz ↦ wk * zz ^ 2) ((-ff) * qq / wk) = (-2) * ff * qq := by
  have hder : HasDerivAt (fun zz ↦ wk * zz ^ 2) _ ((-ff) * qq / wk) :=
    ((hasDerivAt_id' _).fun_pow 2).const_mul wk
  rw [hder.deriv]
  grind

/-- With mode K relaxed, and with its energy and the gap varying linearly in the displacement qq, the I–J mixing angle has derivative (gg − (ff·uu + ff·vv)/wk)/Om at qq = 0. This is the pseudo-wavefunction coupling, independent of the slopes sk and sl. -/
theorem mixing_angle_slope_eq_pseudo_wavefunction_coupling (wk ff uu vv gg Om sk sl : ℝ) (hwk : 0 < wk) (hff : 0 < ff) (huu : 0 < uu) (hvv : 0 < vv)
    (hgg : 0 < gg) (hOm : 0 < Om) (hsk : 0 < sk) (hsl : 0 < sl) (hne : Om + sl * 0 ≠ 0)
    (hne1 : wk + sk * 0 ≠ 0) :
    deriv (fun qq ↦ arctan (2 * (gg * qq - (uu + vv) * ff * qq / (wk + sk * qq)) / (Om + sl * qq)) / 2) 0 = (gg - (ff * uu + ff * vv) / wk) / Om := by
  have hder : HasDerivAt (fun qq ↦ arctan (2 * (gg * qq - (uu + vv) * ff * qq / (wk + sk * qq)) / (Om + sl * qq)) / 2) _ 0 :=
    (((((hasDerivAt_id' _).const_mul gg).fun_sub (((hasDerivAt_id' _).const_mul ((uu + vv) * ff)).fun_div (((hasDerivAt_id' _).const_mul sk).const_add wk) (by positivity))).const_mul 2).fun_div (((hasDerivAt_id' _).const_mul sl).const_add Om) (by positivity)).arctan.div_const 2
  rw [hder.deriv]
  field_simp
  ring

/-- For wk ≠ Om, the quadratic-response coupling minus the pseudo-wavefunction coupling equals −Ap/(wk·(wk − Om)) + Bp/(wk·(wk + Om)). -/
theorem quadratic_response_minus_pseudo_wavefunction_coupling (wk gg Om Ap Bp dPs dQs : ℝ) (hwk : 0 < wk) (hgg : 0 < gg) (hOm : 0 < Om) (hAp : 0 < Ap)
    (hBp : 0 < Bp) (hne : wk - Om ≠ 0) (hne1 : wk * (wk - Om) ≠ 0)
    (edPs : dPs = (gg - (Ap + Bp) / wk) / Om)
    (edQs : dQs = (gg - Ap / (wk - Om) - Bp / (wk + Om)) / Om) :
    dQs - dPs = (-Ap) / (wk * (wk - Om)) + Bp / (wk * (wk + Om)) := by
  subst edQs edPs
  field_simp
  ring

/-- Let θ = ½·arctan(2·uu/Dl) be the mixing angle of J with the double excitation IK, at positive detuning Dl. The matrix element gg·cos θ − ff·sin θ between I and the mixed state has derivative −ff/Dl with respect to uu at uu = 0. -/
theorem mixed_state_matrix_element_slope_at_zero_mixing (ff gg Dl : ℝ) (hff : 0 < ff) (hgg : 0 < gg) (hDl : 0 < Dl) :
    deriv (fun uu ↦ gg * cos (arctan (2 * uu / Dl) / 2) - ff * sin (arctan (2 * uu / Dl) / 2)) 0 = (-ff) / Dl := by
  have hder : HasDerivAt (fun uu ↦ gg * cos (arctan (2 * uu / Dl) / 2) - ff * sin (arctan (2 * uu / Dl) / 2)) _ 0 :=
    (((((hasDerivAt_id' _).const_mul 2).div_const Dl).arctan.div_const 2).cos.const_mul gg).fun_sub (((((hasDerivAt_id' _).const_mul 2).div_const Dl).arctan.div_const 2).sin.const_mul ff)
  rw [hder.deriv]
  simp
  ring

/-- The derivative of the residual with respect to the given coupling dd is the gap Om. -/
theorem residual_derivative_wrt_given_coupling (wk gg Om Ap Bp dd : ℝ) (hwk : 0 < wk) (hgg : 0 < gg) (hOm : 0 < Om) (hAp : 0 < Ap)
    (hBp : 0 < Bp) (hdd : 0 < dd) (hne : wk - Om ≠ 0) :
    deriv (fun dd ↦ Om * dd - (gg - Ap / (wk - Om) - Bp / (wk + Om))) dd = Om := by
  have hder : HasDerivAt (fun dd ↦ Om * dd - (gg - Ap / (wk - Om) - Bp / (wk + Om))) _ dd :=
    ((hasDerivAt_id' _).const_mul Om).sub_const (gg - Ap / (wk - Om) - Bp / (wk + Om))
  rw [hder.deriv]
  ring

/-- For wk ≠ Om, the derivative of the residual with respect to the gap Om, with the other quantities fixed, is dd + Ap/(wk − Om)² − Bp/(wk + Om)². -/
theorem residual_derivative_wrt_gap (wk gg Om Ap Bp dd : ℝ) (hwk : 0 < wk) (hgg : 0 < gg) (hOm : 0 < Om) (hAp : 0 < Ap)
    (hBp : 0 < Bp) (hdd : 0 < dd) (hne : wk - Om ≠ 0) (hne1 : (wk - Om) ^ 2 ≠ 0) :
    deriv (fun Om ↦ Om * dd - (gg - Ap / (wk - Om) - Bp / (wk + Om))) Om = dd + Ap / (wk - Om) ^ 2 - Bp / (wk + Om) ^ 2 := by
  have hder : HasDerivAt (fun Om ↦ Om * dd - (gg - Ap / (wk - Om) - Bp / (wk + Om))) _ Om :=
    ((hasDerivAt_id' _).mul_const dd).fun_sub ((((hasDerivAt_const _ Ap).fun_div ((hasDerivAt_id' _).const_sub wk) hne).const_sub gg).fun_sub ((hasDerivAt_const _ Bp).fun_div ((hasDerivAt_id' _).const_add wk) (by positivity)))
  rw [hder.deriv]
  ring

/-- For wk ≠ Om, the derivative of the residual with respect to the excitation energy wk of mode K, with the other quantities fixed, is −(Ap/(wk − Om)² + Bp/(wk + Om)²). -/
theorem residual_derivative_wrt_relaxing_mode_energy (wk gg Om Ap Bp dd : ℝ) (hwk : 0 < wk) (hgg : 0 < gg) (hOm : 0 < Om) (hAp : 0 < Ap)
    (hBp : 0 < Bp) (hdd : 0 < dd) (hne : wk - Om ≠ 0) (hne1 : (wk - Om) ^ 2 ≠ 0) :
    deriv (fun wk ↦ Om * dd - (gg - Ap / (wk - Om) - Bp / (wk + Om))) wk = -(Ap / (wk - Om) ^ 2 + Bp / (wk + Om) ^ 2) := by
  have hder : HasDerivAt (fun wk ↦ Om * dd - (gg - Ap / (wk - Om) - Bp / (wk + Om))) _ wk :=
    ((((hasDerivAt_const _ Ap).fun_div ((hasDerivAt_id' _).sub_const Om) hne).const_sub gg).fun_sub ((hasDerivAt_const _ Bp).fun_div ((hasDerivAt_id' _).add_const Om) (by positivity))).const_sub (Om * dd)
  rw [hder.deriv]
  ring

end ExcitedStateDerivativeCouplingInThe
